import Mathlib

/-!
# Ends of the (0 0 0 1) facet of an etched cavity under step flow

A convex cavity in sapphire grows self-similarly from a point by etching. In cross-section, x runs along the (0 0 0 1) facet and z along its normal. The angle th is the tilt of the wall normal from z, and Tq is the etch time. For 0 ≤ th ≤ π/2 the normal etch rate is modelled as

R(th) = P0 cos th + Vp sin th + Bq sin² th.

P0 is the facet's etch rate. The step speed is Vp + Bq sin th, so Vp is that of widely spaced steps. P0, Vp, Bq and Tq are positive; Rc is the value R(th).

With R′ = dR/d(th), a curved wall has the points x = Tq(R sin th + R′ cos th), z = Tq(R cos th − R′ sin th). The wall line of orientation th crosses the facet's line at x = Tq·g, where g = (R − P0 cos th)/sin th.
-/

open Real

namespace EndsOfTheFacetOfAn

/-- For the model rate, the wall coordinate x = Tq(R sin th + R′ cos th) at th = 0 equals Tq·Vp, the etch time times the speed of widely spaced steps. -/
theorem arc_end_x_eq_time_mul_step_speed (P0 Vp Bq Tq : ℝ) (hP0 : 0 < P0) (hVp : 0 < Vp) (hBq : 0 < Bq) (hTq : 0 < Tq) :
    Tq * ((P0 * cos 0 + Vp * sin 0 + Bq * (sin 0) ^ 2) * sin 0 + deriv (fun th ↦ P0 * cos th + Vp * sin th + Bq * (sin th) ^ 2) 0 * cos 0) = Tq * Vp := by
  have hder : HasDerivAt (fun th ↦ P0 * cos th + Vp * sin th + Bq * (sin th) ^ 2) _ 0 :=
    (((hasDerivAt_id' _).cos.const_mul P0).fun_add ((hasDerivAt_id' _).sin.const_mul Vp)).fun_add (((hasDerivAt_id' _).sin.fun_pow 2).const_mul Bq)
  rw [hder.deriv]
  norm_num

/-- For the model rate, the wall coordinate z = Tq(R cos th − R′ sin th) at th = 0 equals Tq·P0, the etch time times the etch rate of the facet. -/
theorem arc_end_z_eq_time_mul_facet_rate (P0 Vp Bq Tq : ℝ) (hP0 : 0 < P0) (hVp : 0 < Vp) (hBq : 0 < Bq) (hTq : 0 < Tq) :
    Tq * ((P0 * cos 0 + Vp * sin 0 + Bq * (sin 0) ^ 2) * cos 0 - deriv (fun th ↦ P0 * cos th + Vp * sin th + Bq * (sin th) ^ 2) 0 * sin 0) = Tq * P0 := by
  have hder : HasDerivAt (fun th ↦ P0 * cos th + Vp * sin th + Bq * (sin th) ^ 2) _ 0 :=
    (((hasDerivAt_id' _).cos.const_mul P0).fun_add ((hasDerivAt_id' _).sin.const_mul Vp)).fun_add (((hasDerivAt_id' _).sin.fun_pow 2).const_mul Bq)
  rw [hder.deriv]
  norm_num

/-- If the orientation π − th has the same etch rate Rc as th, then g(π − th) = g(th) + 2·P0·cot th, for th > 0 with sin th ≠ 0. -/
theorem facet_crossing_of_mirrored_orientation (th P0 Vp Bq Rc : ℝ) (hth : 0 < th) (hP0 : 0 < P0) (hVp : 0 < Vp) (hBq : 0 < Bq)
    (hne : sin (π - th) ≠ 0) (hne1 : sin th ≠ 0)
    (eRc : Rc = P0 * cos th + Vp * sin th + Bq * (sin th) ^ 2) :
    (Rc - P0 * cos (π - th)) / sin (π - th) = (Rc - P0 * cos th) / sin th + 2 * P0 * cos th / sin th := by
  subst eRc
  simp
  ring

/-- For the model rate and th > 0 with sin th ≠ 0, the crossing position per unit time, g = (Rc − P0 cos th)/sin th, equals the step speed Vp + Bq sin th. -/
theorem facet_crossing_per_time_eq_step_speed (th P0 Vp Bq Rc : ℝ) (hth : 0 < th) (hP0 : 0 < P0) (hVp : 0 < Vp) (hBq : 0 < Bq)
    (hne : sin th ≠ 0) (eRc : Rc = P0 * cos th + Vp * sin th + Bq * (sin th) ^ 2) :
    (Rc - P0 * cos th) / sin th = Vp + Bq * sin th := by
  subst eRc
  field_simp
  ring

end EndsOfTheFacetOfAn
